import Mathlib

/-!
# Coulomb terms of the two-dimensional jellium model for a silicon inversion layer

Np electrons lie in a plane between silicon and oxide, in a periodic cell of area A with a uniform background of Nb positive charges. Units are Gaussian: ee is the squared elementary charge e², es the mean ε of the two dielectric constants, and q the magnitude of an in-plane wave vector.

With Yukawa screening of inverse length u, all charges interact through v(q,u) = 2πe²/(ε√(q² + u²)). In units of v(0,u)/(2A), the background–background, electron–background and q = 0 electron–electron energies are Nb², −2·Np·Nb and Np(Np − 1). Removing the screening gives v(q) = 2πe²/(εq).

Alternatively, Poisson's equation gives a sheet-charge mode of amplitude σ the field energy πA|σ|²/(εq). For point electrons |σ|² = (e²/A²)|ρ|², where ρ sums the electrons' plane-wave phase factors. These expressions are premises; the theorems verify algebra and calculus steps on them.
-/

open Real

namespace CoulombTermsOfTheTwoDimensional

/-- In units of v(0,u)/(2A), the background–background, electron–background and q = 0 electron–electron terms add up to the squared charge imbalance (Np − Nb)² minus the electron number Np. -/
theorem uniform_terms_sum_to_imbalance_sq_sub_electron_number (Np Nb : ℝ) (hNp : 0 < Np) (hNb : 0 < Nb) :
    Nb ^ 2 - 2 * Np * Nb + Np * (Np - 1) = (Np - Nb) ^ 2 - Np := by
  ring

/-- For positive q and u, the derivative of (q − √(q² + u²))/2 with respect to q equals half the difference between the unscreened and screened couplings, in units of e²/ε, times the radial weight q/(2π). -/
theorem antiderivative_of_coulomb_minus_yukawa_integrand (q u : ℝ) (hq : 0 < q) (hu : 0 < u) :
    deriv (fun q ↦ (q - √(q ^ 2 + u ^ 2)) / 2) q = 1 / 2 * q / (2 * π) * (2 * π / q - 2 * π / √(q ^ 2 + u ^ 2)) := by
  have hder : HasDerivAt (fun q ↦ (q - √(q ^ 2 + u ^ 2)) / 2) _ q :=
    ((hasDerivAt_id' _).fun_sub ((((hasDerivAt_id' _).fun_pow 2).add_const (u ^ 2)).sqrt (by positivity))).div_const 2
  rw [hder.deriv]
  field_simp
  ring

/-- The field energy πA|σ|²/(εq) of a mode with q > 0, evaluated at |σ|² = e²/A² (that is, per unit |ρ|²), equals the Coulomb coupling 2πe²/(εq) divided by 2A. -/
theorem mode_field_energy_eq_coulomb_coupling_over_twice_area (q A ee es : ℝ) (hq : 0 < q) (hA : 0 < A) (hee : 0 < ee) (hes : 0 < es) :
    π * A * (ee / A ^ 2) / (es * q) = 2 * π * ee / (es * q) / (2 * A) := by
  field_simp

end CoulombTermsOfTheTwoDimensional
